import Mathlib

/-!
# Canonical occupation numbers and partition-function recursions for free bosons and fermions

Identical non-interacting particles occupy discrete modes at inverse temperature β. The positive numbers u, v, w, t are the Boltzmann factors e^(−βε) of modes of energy ε. The generating function Σ Z_N z^N of the canonical partition functions Z_N is a product over modes: mode u contributes 1/(1 − zu) for bosons and 1 + zu for fermions. The variable z counts particles and is here a positive real number. Every derivative is taken with respect to u; the operator u ∂/∂u multiplies each configuration's weight by the occupation of mode u.

Zb1, Zb2, Zb3 are the partition functions of one, two and three bosons in three modes u, v, w. Zf1, Zf2, Zf3 are those of one, two and three fermions in four modes u, v, w, t. The mean occupation of mode u for three fermions is nfu, defined as u (∂Zf3/∂u)/Zf3.
-/

open Real

namespace CanonicalOccupationNumbersAndPartitionFunction

/-- Applying u ∂/∂u to the bosonic factor 1/(1 − zu) and dividing by that factor gives the Bose form z/(1/u − z), provided zu ≠ 1. -/
theorem boson_mode_factor_log_derivative (z u : ℝ) (hz : 0 < z) (hu : 0 < u) (hne : 1 - z * u ≠ 0) (hne1 : 1 / u - z ≠ 0) :
    u * deriv (fun u ↦ 1 / (1 - z * u)) u * (1 - z * u) = z / (1 / u - z) := by
  have hder : HasDerivAt (fun u ↦ 1 / (1 - z * u)) _ u :=
    (hasDerivAt_const _ 1).fun_div (((hasDerivAt_id' _).const_mul z).const_sub 1) hne
  rw [hder.deriv]
  field_simp
  ring

/-- Applying u ∂/∂u to the fermionic factor 1 + zu and dividing by that factor gives the Fermi form z/(1/u + z). -/
theorem fermion_mode_factor_log_derivative (z u : ℝ) (hz : 0 < z) (hu : 0 < u) :
    u * deriv (fun u ↦ 1 + z * u) u / (1 + z * u) = z / (1 / u + z) := by
  have hder : HasDerivAt (fun u ↦ 1 + z * u) _ u :=
    ((hasDerivAt_id' _).const_mul z).const_add 1
  rw [hder.deriv]
  field_simp

/-- For three fermions in four modes, the mean occupation of mode u is the alternating sum (u·Zf2 − u²·Zf1 + u³)/Zf3. -/
theorem mean_occupation_three_fermions_four_modes (u v w t Zf1 Zf2 Zf3 nfu : ℝ) (hu : 0 < u) (hv : 0 < v) (hw : 0 < w) (ht : 0 < t)
    (eZf1 : Zf1 = u + v + w + t) (eZf2 : Zf2 = u * v + u * w + u * t + v * w + v * t + w * t)
    (eZf3 : Zf3 = u * v * w + u * v * t + u * w * t + v * w * t)
    (enfu : nfu = u * deriv (fun u ↦ u * v * w + u * v * t + u * w * t + v * w * t) u / Zf3) :
    nfu = (u * Zf2 - u ^ 2 * Zf1 + u ^ 3) / Zf3 := by
  subst enfu eZf3 eZf2 eZf1
  have hder : HasDerivAt (fun u ↦ u * v * w + u * v * t + u * w * t + v * w * t) _ u :=
    (((((hasDerivAt_id' _).mul_const v).mul_const w).fun_add (((hasDerivAt_id' _).mul_const v).mul_const t)).fun_add (((hasDerivAt_id' _).mul_const w).mul_const t)).add_const (v * w * t)
  rw [hder.deriv]
  ring

/-- The Bose function f = zu/(1 − zu) satisfies u ∂f/∂u = f(1 + f), provided zu ≠ 1. -/
theorem bose_function_derivative (z u : ℝ) (hz : 0 < z) (hu : 0 < u) (hne : 1 - z * u ≠ 0) :
    u * deriv (fun u ↦ z * u / (1 - z * u)) u = z * u / (1 - z * u) * (1 + z * u / (1 - z * u)) := by
  have hder : HasDerivAt (fun u ↦ z * u / (1 - z * u)) _ u :=
    ((hasDerivAt_id' _).const_mul z).fun_div (((hasDerivAt_id' _).const_mul z).const_sub 1) hne
  rw [hder.deriv]
  grind

/-- The Fermi function f = zu/(1 + zu) satisfies u ∂f/∂u = f(1 − f). -/
theorem fermi_function_derivative (z u : ℝ) (hz : 0 < z) (hu : 0 < u) :
    u * deriv (fun u ↦ z * u / (1 + z * u)) u = z * u / (1 + z * u) * (1 - z * u / (1 + z * u)) := by
  have hder : HasDerivAt (fun u ↦ z * u / (1 + z * u)) _ u :=
    ((hasDerivAt_id' _).const_mul z).fun_div (((hasDerivAt_id' _).const_mul z).const_add 1) (by positivity)
  rw [hder.deriv]
  field_simp

/-- For three bosons in three modes, the partition functions satisfy 3·Zb3 = S₁·Zb2 + S₂·Zb1 + S₃, where Sₗ is the sum of the l-th powers of the three Boltzmann factors. -/
theorem partition_recursion_three_bosons_three_modes (u v w Zb1 Zb2 Zb3 : ℝ) (hu : 0 < u) (hv : 0 < v) (hw : 0 < w) (eZb1 : Zb1 = u + v + w)
    (eZb2 : Zb2 = u ^ 2 + v ^ 2 + w ^ 2 + u * v + u * w + v * w)
    (eZb3 : Zb3 = u ^ 3 + v ^ 3 + w ^ 3 + u ^ 2 * v + u ^ 2 * w + v ^ 2 * u + v ^ 2 * w + w ^ 2 * u + w ^ 2 * v + u * v * w) :
    3 * Zb3 = (u + v + w) * Zb2 + (u ^ 2 + v ^ 2 + w ^ 2) * Zb1 + (u ^ 3 + v ^ 3 + w ^ 3) := by
  subst eZb3 eZb2 eZb1
  ring

/-- For three fermions in four modes, the partition functions satisfy 3·Zf3 = S₁·Zf2 − S₂·Zf1 + S₃, where Sₗ is the sum of the l-th powers of the four Boltzmann factors. -/
theorem partition_recursion_three_fermions_four_modes (u v w t Zf1 Zf2 Zf3 : ℝ) (hu : 0 < u) (hv : 0 < v) (hw : 0 < w) (ht : 0 < t)
    (eZf1 : Zf1 = u + v + w + t) (eZf2 : Zf2 = u * v + u * w + u * t + v * w + v * t + w * t)
    (eZf3 : Zf3 = u * v * w + u * v * t + u * w * t + v * w * t) :
    3 * Zf3 = (u + v + w + t) * Zf2 - (u ^ 2 + v ^ 2 + w ^ 2 + t ^ 2) * Zf1 + (u ^ 3 + v ^ 3 + w ^ 3 + t ^ 3) := by
  subst eZf3 eZf2 eZf1
  ring

end CanonicalOccupationNumbersAndPartitionFunction
